import Mathlib

/-!
# Electron Collection from a Neutral Base with Rear Recombination

Light enters a p-type silicon base of thickness H through the depletion edge and creates electron-hole pairs. The base is uniformly doped and field-free, in steady state under low injection. The junction bias fixes the electron density at the depletion edge, the same in the dark and under light. At the rear, the light-induced electron flux out of the base is S times the light-induced electron density, where S is the rear recombination velocity.

With absorption coefficient a, electron diffusion length L and electron diffusion coefficient D, the symbols are b = a·L, hh = H/L and sv = S·L/D. The variable u is the depth below the depletion edge divided by L, so the base extends from u = 0 to u = hh. The collection probability at u is the probability that an electron created there reaches the depletion edge.
-/

open Real

namespace ElectronCollectionFromANeutralBase

/-- For b² ≠ 1, the expression for the scaled light-induced electron density in the base is zero at the depletion edge, u = 0. -/
theorem light_induced_density_zero_at_depletion_edge (b hh sv : ℝ) (hb : 0 < b) (hhh : 0 < hh) (hsv : 0 < sv) (hne : b ^ 2 - 1 ≠ 0) :
    b / (b ^ 2 - 1) * (cosh 0 + (-(sv * (cosh hh - exp ((-b) * hh)) + sinh hh + b * exp ((-b) * hh))) / (cosh hh + sv * sinh hh) * sinh 0 - exp ((-b) * 0)) = 0 := by
  norm_num

/-- At the rear of the base, u = hh, the derivative of the collection probability with respect to u equals −sv times the collection probability there. -/
theorem collection_probability_rear_boundary_condition (hh sv : ℝ) (hhh : 0 < hh) (hsv : 0 < sv) :
    deriv (fun u ↦ (cosh (hh - u) + sv * sinh (hh - u)) / (cosh hh + sv * sinh hh)) hh = (-sv) * ((cosh (hh - hh) + sv * sinh (hh - hh)) / (cosh hh + sv * sinh hh)) := by
  have hder : HasDerivAt (fun u ↦ (cosh (hh - u) + sv * sinh (hh - u)) / (cosh hh + sv * sinh hh)) _ hh :=
    (((hasDerivAt_id' _).const_sub hh).cosh.fun_add (((hasDerivAt_id' _).const_sub hh).sinh.const_mul sv)).div_const (cosh hh + sv * sinh hh)
  rw [hder.deriv]
  simp
  ring

end ElectronCollectionFromANeutralBase
